import Mathlib

/-!
# Hard disks in fundamental measure theory: cavity, kernel and uniform fluid

Hard disks of radius Rr are treated by fundamental measure theory; energies are in units of kT. A cavity holding at most one disk has mean occupation u and excess free energy gcav.

The functional's kernel p·sin p, with p the angle between the outward normals of two crossing disk boundaries, is approximated by K2 = C0 + C1·cos p + C2·cos²p. A constrained least-squares fit gives C0 = 19/12, C1 = −5/12, C2 = −7/6.

The uniform fluid has number density rhob, packing fraction eta = π·Rr²·rhob, perimeter per area n1b = 2π·Rr·rhob and excess free energy per area Phib. The expression for Phib is taken from the approximate functional: the vector weighted density vanishes, and the squared tensor weighted density has trace n1b²/2. The compressibility factor (pressure divided by rhob) obtained from Phib is taken as 1 + eta/(1 − eta) + eta/(1 − eta)².
-/

open Real

namespace HardDisksInFundamentalMeasureTheory

/-- Subtracting the ideal-gas, external-potential and chemical-potential part u·(ln(1 − u) − 1) from the cavity's grand potential ln(1 − u) leaves gcav = u + (1 − u)·ln(1 − u). -/
theorem cavity_excess_free_energy (u gcav : ℝ) (hu : 0 < u) (egcav : gcav = u + (1 - u) * log (1 - u)) :
    log (1 - u) - u * (log (1 - u) - 1) = gcav := by
  subst egcav
  ring

/-- The fitted kernel factorises as K2 = (1 − cos p)(19 + 14·cos p)/12. -/
theorem fitted_kernel_factorization (p C0 C1 C2 K2 : ℝ) (hp : 0 < p) (eC0 : C0 = 19 / 12) (eC1 : C1 = (-5) / 12)
    (eC2 : C2 = (-7) / 6) (eK2 : K2 = C0 + C1 * cos p + C2 * (cos p) ^ 2) :
    K2 = (1 - cos p) * (19 + 14 * cos p) / 12 := by
  subst eK2 eC2 eC1 eC0
  ring

/-- With the fitted coefficients, the excess free energy per area of the uniform fluid reduces to Phib = rhob·(−ln(1 − eta) + eta/(1 − eta)). -/
theorem uniform_fluid_excess_free_energy_density (Rr eta C0 C2 rhob n1b Phib : ℝ) (hRr : 0 < Rr) (heta : 0 < eta)
    (hne : 4 * π * (1 - eta) ≠ 0) (hne1 : 1 - eta ≠ 0) (eC0 : C0 = 19 / 12)
    (eC2 : C2 = (-7) / 6) (erhob : rhob = eta / (π * Rr ^ 2))
    (en1b : n1b = 2 * π * Rr * rhob)
    (ePhib : Phib = (-rhob) * log (1 - eta) + (C0 * n1b ^ 2 + C2 * n1b ^ 2 / 2) / (4 * π * (1 - eta))) :
    Phib = rhob * ((-log (1 - eta)) + eta / (1 - eta)) := by
  subst ePhib en1b erhob eC2 eC0
  field_simp
  ring

/-- The three terms of the compressibility factor, 1 + eta/(1 − eta) + eta/(1 − eta)², sum to the scaled-particle form 1/(1 − eta)². -/
theorem compressibility_factor_scaled_particle_form (eta : ℝ) (heta : 0 < eta) (hne : 1 - eta ≠ 0) (hne1 : (1 - eta) ^ 2 ≠ 0) :
    1 + eta / (1 - eta) + eta / (1 - eta) ^ 2 = 1 / (1 - eta) ^ 2 := by
  field_simp
  ring

end HardDisksInFundamentalMeasureTheory
